import Mathlib

/-!
# Charging of a threshold-switch node through a saturated transistor

A capacitance c0 and a threshold switch lie in parallel between a circuit node and ground. A p-channel transistor feeds the node from the supply voltage ud. The switch stays in one ohmic state, with resistance r. The transistor is taken as saturated: at node voltage v it delivers the current i0 · (1 + ga · (ud − v)), where i0 is the current this linear law gives at v = ud, and ga is the coefficient of the source-to-drain voltage ud − v.

The equivalent load resistance is rls = 1/(ga · i0), and the effective supply voltage is vls = ud + 1/ga. The parallel resistance of rls and r is rps, and vis is the voltage that the divider of rls and r forms from vls. The node voltage is v0 at time zero and w at time t.
-/

open Real

namespace ChargingOfAThresholdSwitchNode

/-- The transistor current minus the switch current equals the difference between the divider voltage and the node voltage, divided by the parallel resistance of load and switch. -/
theorem net_node_current_eq_divider_form (v i0 ga ud r rls rps vls vis : ℝ) (hv : 0 < v) (hi0 : 0 < i0) (hga : 0 < ga)
    (hud : 0 < ud) (hr : 0 < r) (erls : rls = 1 / (ga * i0))
    (erps : rps = rls * r / (rls + r)) (evls : vls = ud + 1 / ga)
    (evis : vis = vls * r / (rls + r)) :
    i0 * (1 + ga * (ud - v)) - v / r = (vis - v) / rps := by
  subst evis evls erps erls
  field_simp
  ring

/-- The exponential course of the node voltage from v0 towards the divider voltage, with time constant c0 · rps, satisfies the current balance at the node: the capacitance times the time derivative of the voltage equals the transistor current minus the switch current. -/
theorem exponential_voltage_satisfies_node_equation (t i0 ga ud r c0 v0 rls rps vls vis w : ℝ) (ht : 0 < t) (hi0 : 0 < i0) (hga : 0 < ga)
    (hud : 0 < ud) (hr : 0 < r) (hc0 : 0 < c0) (hv0 : 0 < v0) (erls : rls = 1 / (ga * i0))
    (erps : rps = rls * r / (rls + r)) (evls : vls = ud + 1 / ga)
    (evis : vis = vls * r / (rls + r)) (ew : w = vis + (v0 - vis) * exp ((-t) / (c0 * rps))) :
    c0 * deriv (fun t ↦ (ud + 1 / ga) * r / (1 / (ga * i0) + r) + (v0 - (ud + 1 / ga) * r / (1 / (ga * i0) + r)) * exp ((-t) / (c0 * (1 / (ga * i0) * r / (1 / (ga * i0) + r))))) t = i0 * (1 + ga * (ud - w)) - w / r := by
  subst ew evis evls erps erls
  have hder : HasDerivAt (fun t ↦ (ud + 1 / ga) * r / (1 / (ga * i0) + r) + (v0 - (ud + 1 / ga) * r / (1 / (ga * i0) + r)) * exp ((-t) / (c0 * (1 / (ga * i0) * r / (1 / (ga * i0) + r))))) _ t :=
    (((hasDerivAt_id' _).fun_neg.div_const (c0 * (1 / (ga * i0) * r / (1 / (ga * i0) + r)))).exp.const_mul (v0 - (ud + 1 / ga) * r / (1 / (ga * i0) + r))).const_add ((ud + 1 / ga) * r / (1 / (ga * i0) + r))
  rw [hder.deriv]
  field_simp
  ring

end ChargingOfAThresholdSwitchNode
